import Mathlib

/-!
# Transition layer and the capacitance transient of traps in a Schottky diode

An n-type Schottky diode holds fully ionised donors and donor-like electron traps of uniform densities N_d and N_t. The depletion approximation and a step-like trap occupancy are assumed, and the traps cannot follow the capacitance test signal. A filling pulse reduces the steady depletion width from w, at reverse bias, to p. The length l is the thickness of the transition layer next to the depletion edge, where traps stay filled. For w > p ≥ l, traps are empty from the contact to depth w − l at reverse bias and to depth p − l during the pulse.

Let r = N_t/N_d and g = ((w − l)² − (p − l)²)/w². Equal band bending at the contact gives the ratio of the capacitance just after the pulse to its final value as 1/√(1 + r·g); this expression is taken as given.
-/

open Real

namespace TransitionLayerAndTheCapacitanceTransient

/-- For a fixed positive geometric factor g, the derivative of the capacitance ratio 1/√(1 + r·g) with respect to the trap-to-donor density ratio r equals −g/2 at r = 0. -/
theorem capacitance_ratio_slope_at_zero_trap_density (g : ℝ) (hg : 0 < g) (hne : √(1 + 0 * g) ≠ 0) :
    deriv (fun r ↦ 1 / √(1 + r * g)) 0 = (-g) / 2 := by
  have hder : HasDerivAt (fun r ↦ 1 / √(1 + r * g)) _ 0 :=
    (hasDerivAt_const _ 1).fun_div ((((hasDerivAt_id' _).mul_const g).const_add 1).sqrt (by positivity)) (by positivity)
  rw [hder.deriv]
  simp
  ring

/-- The difference of the squares of w − l and p − l, the depths to which traps are empty at reverse bias and during the pulse, equals (w − p)(w + p − 2l). -/
theorem difference_of_squared_empty_trap_depths_factorises (w p l : ℝ) (hw : 0 < w) (hp : 0 < p) (hl : 0 < l) :
    (w - l) ^ 2 - (p - l) ^ 2 = (w - p) * (w + p - 2 * l) := by
  ring

end TransitionLayerAndTheCapacitanceTransient
